import Mathlib

/-!
# Schmid factors of fcc slip systems under uniaxial load

An fcc crystal slips on the {111}⟨110⟩ systems, in either sense, under a uniaxial stress. The real numbers x, y and z are the components of the unit vector along the load axis, in the cube axes of the crystal. They are positive, and the axis is taken in the orientation triangle x ≤ y ≤ z.

The Schmid factor is the resolved shear stress on a slip system divided by the uniaxial stress. The twelve systems form three groups of four, according to the cube axis to which their slip direction is perpendicular. The largest Schmid factor in each group, multiplied by √6, is

x group: z² − y² + xz + xy
y group: z² − x² + yz + xy
z group: y² − x² + yz + xz
-/

open Real

namespace SchmidFactorsOfFccSlipSystems

/-- The largest Schmid factor of the y group, multiplied by √6, equals the product (z + x)(z + y − x). -/
theorem schmid_factor_y_group_factorization (x y z : ℝ) (hx : 0 < x) (hy : 0 < y) (hz : 0 < z) :
    z ^ 2 - x ^ 2 + y * z + x * y = (z + x) * (z + y - x) := by
  ring

/-- The largest Schmid factor of the y group minus that of the x group, multiplied by √6, equals (y − x)(x + y + z). -/
theorem schmid_factor_y_group_sub_x_group (x y z : ℝ) (hx : 0 < x) (hy : 0 < y) (hz : 0 < z) :
    z ^ 2 - x ^ 2 + y * z + x * y - (z ^ 2 - y ^ 2 + x * z + x * y) = (y - x) * (x + y + z) := by
  ring

/-- The largest Schmid factor of the y group minus that of the z group, multiplied by √6, equals (z − y)(z + y − x). -/
theorem schmid_factor_y_group_sub_z_group (x y z : ℝ) (hx : 0 < x) (hy : 0 < y) (hz : 0 < z) :
    z ^ 2 - x ^ 2 + y * z + x * y - (y ^ 2 - x ^ 2 + y * z + x * z) = (z - y) * (z + y - x) := by
  ring

end SchmidFactorsOfFccSlipSystems
